import Mathlib

/-!
# Steady etching of silicon by fluorine through a fluorocarbon film

Fluorine atoms diffuse steadily, by Fick's law and without loss, through a flat fluorocarbon film of thickness Hx and diffusivity Dx. The depth x runs from the plasma face (x = 0), where their concentration is fixed at Cx, to the silicon (x = Hx). There they are consumed, per unit area and time, at the reaction velocity kx times the local concentration. Silicon, with Nx atoms per unit volume, leaves only as SiF₄, which takes all the consumed fluorine.

The theorems take as given the linear concentration profile Cx·(1 − x/(Hx + Dx/kx)) and the etch rate Rsym = Dx·Cx/(4·Nx·(Hx + Dx/kx)), the thickness of silicon removed per unit time. The ratio Dx/kx is a length, and sc is a dimensionless scale factor. All these quantities are positive, except that x may be zero. Each derivative holds the other parameters fixed.
-/

open Real

namespace SteadyEtchingOfSiliconByFluorine

/-- At the plasma face, x = 0, the linear profile takes the prescribed concentration Cx. -/
theorem profile_at_plasma_face (Hx Dx kx Cx : ℝ) (hHx : 0 < Hx) (hDx : 0 < Dx) (hkx : 0 < kx) (hCx : 0 < Cx) :
    Cx * (1 - 0 / (Hx + Dx / kx)) = Cx := by
  ring

/-- At any positive depth x, the diffusive flux of the linear profile, −Dx times its derivative in x, equals the flux consumed by the silicon, kx times the concentration at depth Hx. -/
theorem diffusive_flux_eq_interface_consumption (x Hx Dx kx Cx : ℝ) (hx : 0 < x) (hHx : 0 < Hx) (hDx : 0 < Dx) (hkx : 0 < kx)
    (hCx : 0 < Cx) :
    (-Dx) * deriv (fun x ↦ Cx * (1 - x / (Hx + Dx / kx))) x = kx * (Cx * (1 - Hx / (Hx + Dx / kx))) := by
  have hder : HasDerivAt (fun x ↦ Cx * (1 - x / (Hx + Dx / kx))) _ x :=
    (((hasDerivAt_id' _).div_const (Hx + Dx / kx)).const_sub 1).const_mul Cx
  rw [hder.deriv]
  field_simp
  ring

/-- At the silicon surface the linear profile has the value Cx·(Dx/kx)/(Hx + Dx/kx). -/
theorem concentration_at_silicon (Hx Dx kx Cx : ℝ) (hHx : 0 < Hx) (hDx : 0 < Dx) (hkx : 0 < kx) (hCx : 0 < Cx) :
    Cx * (1 - Hx / (Hx + Dx / kx)) = Cx * (Dx / kx) / (Hx + Dx / kx) := by
  field_simp
  ring

/-- The diffusive flux of the linear profile at any positive depth, divided by 4·Nx (four fluorine atoms per silicon atom), equals the etch rate Rsym. -/
theorem etch_rate_from_diffusive_flux (x Hx Dx kx Cx Nx Rsym : ℝ) (hx : 0 < x) (hHx : 0 < Hx) (hDx : 0 < Dx) (hkx : 0 < kx)
    (hCx : 0 < Cx) (hNx : 0 < Nx) (eRsym : Rsym = Dx * Cx / (4 * Nx * (Hx + Dx / kx))) :
    (-Dx) * deriv (fun x ↦ Cx * (1 - x / (Hx + Dx / kx))) x / (4 * Nx) = Rsym := by
  subst eRsym
  have hder : HasDerivAt (fun x ↦ Cx * (1 - x / (Hx + Dx / kx))) _ x :=
    (((hasDerivAt_id' _).div_const (Hx + Dx / kx)).const_sub 1).const_mul Cx
  rw [hder.deriv]
  field_simp

/-- The reciprocal of the etch rate is the sum of the reciprocals of the reaction-limited rate kx·Cx/(4·Nx) and the diffusion-limited rate Dx·Cx/(4·Nx·Hx). -/
theorem reciprocal_rate_eq_sum_of_reciprocal_limiting_rates (Hx Dx kx Cx Nx Rsym : ℝ) (hHx : 0 < Hx) (hDx : 0 < Dx) (hkx : 0 < kx) (hCx : 0 < Cx)
    (hNx : 0 < Nx) (eRsym : Rsym = Dx * Cx / (4 * Nx * (Hx + Dx / kx))) :
    1 / Rsym = 4 * Nx / (kx * Cx) + 4 * Nx * Hx / (Dx * Cx) := by
  subst eRsym
  field_simp
  ring

/-- The inverse-thickness rate Dx·Cx/(4·Nx·Hx) exceeds the etch rate Rsym by the fraction Dx/(kx·Hx) of Rsym. -/
theorem relative_error_of_inverse_thickness_law (Hx Dx kx Cx Nx Rsym : ℝ) (hHx : 0 < Hx) (hDx : 0 < Dx) (hkx : 0 < kx) (hCx : 0 < Cx)
    (hNx : 0 < Nx) (eRsym : Rsym = Dx * Cx / (4 * Nx * (Hx + Dx / kx))) :
    (Dx * Cx / (4 * Nx * Hx) - Rsym) / Rsym = Dx / (kx * Hx) := by
  subst eRsym
  field_simp
  ring

/-- The logarithmic derivative of the etch rate with respect to the film thickness, ∂ln Rsym/∂ln Hx, is −Hx/(Hx + Dx/kx). -/
theorem rate_sensitivity_to_thickness (Hx Dx kx Cx Nx Rsym : ℝ) (hHx : 0 < Hx) (hDx : 0 < Dx) (hkx : 0 < kx) (hCx : 0 < Cx)
    (hNx : 0 < Nx) (eRsym : Rsym = Dx * Cx / (4 * Nx * (Hx + Dx / kx))) :
    Hx * deriv (fun Hx ↦ Dx * Cx / (4 * Nx * (Hx + Dx / kx))) Hx / Rsym = (-Hx) / (Hx + Dx / kx) := by
  subst eRsym
  have hder : HasDerivAt (fun Hx ↦ Dx * Cx / (4 * Nx * (Hx + Dx / kx))) _ Hx :=
    (hasDerivAt_const _ (Dx * Cx)).fun_div (((hasDerivAt_id' _).add_const (Dx / kx)).const_mul (4 * Nx)) (by positivity)
  rw [hder.deriv]
  field_simp
  ring

/-- The logarithmic derivative of the etch rate with respect to the diffusivity, ∂ln Rsym/∂ln Dx, is Hx/(Hx + Dx/kx). -/
theorem rate_sensitivity_to_diffusivity (Hx Dx kx Cx Nx Rsym : ℝ) (hHx : 0 < Hx) (hDx : 0 < Dx) (hkx : 0 < kx) (hCx : 0 < Cx)
    (hNx : 0 < Nx) (eRsym : Rsym = Dx * Cx / (4 * Nx * (Hx + Dx / kx))) :
    Dx * deriv (fun Dx ↦ Dx * Cx / (4 * Nx * (Hx + Dx / kx))) Dx / Rsym = Hx / (Hx + Dx / kx) := by
  subst eRsym
  have hder : HasDerivAt (fun Dx ↦ Dx * Cx / (4 * Nx * (Hx + Dx / kx))) _ Dx :=
    ((hasDerivAt_id' _).mul_const Cx).fun_div ((((hasDerivAt_id' _).div_const kx).const_add Hx).const_mul (4 * Nx)) (by positivity)
  rw [hder.deriv]
  field_simp
  ring

/-- The logarithmic derivative of the etch rate with respect to the reaction velocity, ∂ln Rsym/∂ln kx, is (Dx/kx)/(Hx + Dx/kx). -/
theorem rate_sensitivity_to_reaction_velocity (Hx Dx kx Cx Nx Rsym : ℝ) (hHx : 0 < Hx) (hDx : 0 < Dx) (hkx : 0 < kx) (hCx : 0 < Cx)
    (hNx : 0 < Nx) (eRsym : Rsym = Dx * Cx / (4 * Nx * (Hx + Dx / kx))) :
    kx * deriv (fun kx ↦ Dx * Cx / (4 * Nx * (Hx + Dx / kx))) kx / Rsym = Dx / kx / (Hx + Dx / kx) := by
  subst eRsym
  have hder : HasDerivAt (fun kx ↦ Dx * Cx / (4 * Nx * (Hx + Dx / kx))) _ kx :=
    (hasDerivAt_const _ (Dx * Cx)).fun_div ((((hasDerivAt_const _ Dx).fun_div (hasDerivAt_id' _) (by positivity)).const_add Hx).const_mul (4 * Nx)) (by positivity)
  rw [hder.deriv]
  field_simp
  ring

/-- The logarithmic derivative of the etch rate with respect to the concentration at the plasma face, ∂ln Rsym/∂ln Cx, is 1. -/
theorem rate_sensitivity_to_face_concentration (Hx Dx kx Cx Nx Rsym : ℝ) (hHx : 0 < Hx) (hDx : 0 < Dx) (hkx : 0 < kx) (hCx : 0 < Cx)
    (hNx : 0 < Nx) (eRsym : Rsym = Dx * Cx / (4 * Nx * (Hx + Dx / kx))) :
    Cx * deriv (fun Cx ↦ Dx * Cx / (4 * Nx * (Hx + Dx / kx))) Cx / Rsym = 1 := by
  subst eRsym
  have hder : HasDerivAt (fun Cx ↦ Dx * Cx / (4 * Nx * (Hx + Dx / kx))) _ Cx :=
    ((hasDerivAt_id' _).const_mul Dx).div_const (4 * Nx * (Hx + Dx / kx))
  rw [hder.deriv]
  field_simp

/-- The concentration Cx divided by the etch rate has the derivative 4·Nx/Dx with respect to the film thickness, at every positive thickness. -/
theorem slope_of_concentration_over_rate_against_thickness (Hx Dx kx Cx Nx : ℝ) (hHx : 0 < Hx) (hDx : 0 < Dx) (hkx : 0 < kx) (hCx : 0 < Cx)
    (hNx : 0 < Nx) :
    deriv (fun Hx ↦ Cx / (Dx * Cx / (4 * Nx * (Hx + Dx / kx)))) Hx = 4 * Nx / Dx := by
  have hder : HasDerivAt (fun Hx ↦ Cx / (Dx * Cx / (4 * Nx * (Hx + Dx / kx)))) _ Hx :=
    (hasDerivAt_const _ Cx).fun_div ((hasDerivAt_const _ (Dx * Cx)).fun_div (((hasDerivAt_id' _).add_const (Dx / kx)).const_mul (4 * Nx)) (by positivity)) (by positivity)
  rw [hder.deriv]
  field_simp
  ring

/-- Multiplying Dx and kx by the same positive factor sc and dividing Cx by it leaves the etch rate unchanged. -/
theorem rate_invariant_under_common_rescaling (Hx Dx kx Cx Nx sc Rsym : ℝ) (hHx : 0 < Hx) (hDx : 0 < Dx) (hkx : 0 < kx) (hCx : 0 < Cx)
    (hNx : 0 < Nx) (hsc : 0 < sc) (eRsym : Rsym = Dx * Cx / (4 * Nx * (Hx + Dx / kx))) :
    sc * Dx * (Cx / sc) / (4 * Nx * (Hx + sc * Dx / (sc * kx))) = Rsym := by
  subst eRsym
  field_simp

end SteadyEtchingOfSiliconByFluorine
